import Mathlib

/-!
# Node voltages of a mutual-exclusion element approaching its linear range

Two cross-coupled NAND gates arbitrate between two requests. Their output voltages u₁, u₂ are measured from mid-supply, with rails at ±h. With both requests high, the model is τ duᵢ/dt = −uᵢ − φ(uⱼ), where j is the other gate and τ is node capacitance divided by output conductance. With gain a, φ(u) = a·u in the linear range |u| ≤ h/a, and φ(u) = ±h, with the sign of u, outside it. Both nodes start at +h, and request 2 arrives a time s after request 1.

Here sg = s/τ, and t is the time since request 2 in units of τ. In the first stage both nodes lie above h/a, and y1 = u₁/h. In the second stage only node 1 is in the linear range; p1 = u₁/h, p2 = u₂/h, and z is the time since node 1 reached h/a, in units of τ.
-/

open Real

namespace NodeVoltagesOfAMutualExclusion

/-- The first-stage voltage y1 = −1 + 2·exp(−(t + sg)) satisfies dy1/dt = −y1 − 1, the equation of node 1 while node 2 lies above the linear range. -/
theorem first_stage_node1_solves_saturated_equation (t sg y1 : ℝ) (ht : 0 < t) (hsg : 0 < sg) (ey1 : y1 = (-1) + 2 * exp (-(t + sg))) :
    deriv (fun t ↦ (-1) + 2 * exp (-(t + sg))) t = (-y1) - 1 := by
  subst ey1
  have hder : HasDerivAt (fun t ↦ (-1) + 2 * exp (-(t + sg))) _ t :=
    (((hasDerivAt_id' _).add_const sg).fun_neg.exp.const_mul 2).const_add (-1)
  rw [hder.deriv]
  ring

/-- The second-stage voltage p1 = −1 + (1 + 1/a)·exp(−z) satisfies dp1/dz = −p1 − 1, the equation of node 1 while node 2 lies above the linear range. -/
theorem second_stage_node1_solves_saturated_equation (a z p1 : ℝ) (ha : 0 < a) (hz : 0 < z) (ep1 : p1 = (-1) + (1 + 1 / a) * exp (-z)) :
    deriv (fun z ↦ (-1) + (1 + 1 / a) * exp (-z)) z = (-p1) - 1 := by
  subst ep1
  have hder : HasDerivAt (fun z ↦ (-1) + (1 + 1 / a) * exp (-z)) _ z :=
    ((hasDerivAt_id' _).fun_neg.exp.const_mul (1 + 1 / a)).const_add (-1)
  rw [hder.deriv]
  ring

/-- With p1 = −1 + (1 + 1/a)·exp(−z), the second-stage voltage p2 = a + (a + 1)·(exp(sg)/a − 1 − z)·exp(−z) satisfies dp2/dz = −p2 − a·p1, the equation of node 2 while node 1 is in the linear range. -/
theorem second_stage_node2_solves_linear_equation (a z sg p1 p2 : ℝ) (ha : 0 < a) (hz : 0 < z) (hsg : 0 < sg)
    (ep1 : p1 = (-1) + (1 + 1 / a) * exp (-z))
    (ep2 : p2 = a + (a + 1) * (exp sg / a - 1 - z) * exp (-z)) :
    deriv (fun z ↦ a + (a + 1) * (exp sg / a - 1 - z) * exp (-z)) z = (-p2) - a * p1 := by
  subst ep2 ep1
  have hder : HasDerivAt (fun z ↦ a + (a + 1) * (exp sg / a - 1 - z) * exp (-z)) _ z :=
    ((((hasDerivAt_id' _).const_sub (exp sg / a - 1)).const_mul (a + 1)).fun_mul (hasDerivAt_id' _).fun_neg.exp).const_add a
  rw [hder.deriv]
  field_simp
  ring

/-- The offset p2 − 1/a of the second-stage voltage of node 2 from the upper edge of the linear range, multiplied by the positive factor a·exp(z)/(a + 1), equals exp(sg) − (a·(1 + z) − (a − 1)·exp(z)). -/
theorem second_stage_node2_offset_from_linear_range_edge (a z sg p2 : ℝ) (ha : 0 < a) (hz : 0 < z) (hsg : 0 < sg)
    (ep2 : p2 = a + (a + 1) * (exp sg / a - 1 - z) * exp (-z)) :
    (p2 - 1 / a) * a * exp z / (a + 1) = exp sg - (a * (1 + z) - (a - 1) * exp z) := by
  subst ep2
  simp only [Real.exp_add, Real.exp_sub, Real.exp_neg]
  field_simp
  ring

end NodeVoltagesOfAMutualExclusion
